import Mathlib

/-!
# Zero field at the edge of the ion-sphere cell of a Yukawa fluid

Point ions of charge e are screened by electrons of temperature T_e that respond linearly to the electrostatic potential φ. Away from the ions, ψ = eφ + k_B T_e obeys ∇²ψ = ψ/λ², with λ the screening length. In the cell model each ion rests at the centre of a neutral sphere of radius a, inside which ψ is spherically symmetric. Neutrality requires zero electric field at the cell edge.

In the theorems, k = a/λ > 0 is the screening parameter and x = r/a is the distance from the ion in units of a, so the edge is x = 1. With Q² = e²/(4πε₀), the radial solution is

ψ = (Q²/a) [exp(−k x)/x + Bk sinh(k x)/x].

The first term is the ion's own Yukawa potential; the second, with coefficient Bk, represents all other ions. Dk stands for k cosh k − sinh k.
-/

open Real

namespace ZeroFieldAtTheEdgeOf

/-- For k > 0, the function k cosh k − sinh k has the derivative k sinh k with respect to the screening parameter k. -/
theorem deriv_edge_denominator_eq_mul_sinh (k : ℝ) (hk : 0 < k) :
    deriv (fun k ↦ k * cosh k - sinh k) k = k * sinh k := by
  have hder : HasDerivAt (fun k ↦ k * cosh k - sinh k) _ k :=
    ((hasDerivAt_id' _).fun_mul (hasDerivAt_id' _).cosh).fun_sub (hasDerivAt_id' _).sinh
  rw [hder.deriv]
  ring

/-- For k > 0, Dk = k cosh k − sinh k ≠ 0 and Bk = (1 + k) exp(−k)/Dk, the x-derivative of exp(−k x)/x at x = 1 equals −Bk times that of sinh(k x)/x. With this coefficient, the radial fields of the two terms of ψ cancel at the cell edge. -/
theorem radial_slopes_cancel_at_cell_edge (k Dk Bk : ℝ) (hk : 0 < k) (hne : Dk ≠ 0) (eDk : Dk = k * cosh k - sinh k)
    (eBk : Bk = (1 + k) * exp (-k) / Dk) :
    deriv (fun x ↦ exp ((-k) * x) / x) 1 = (-Bk) * deriv (fun x ↦ sinh (k * x) / x) 1 := by
  subst eBk eDk
  have hder1 : HasDerivAt (fun x ↦ exp ((-k) * x) / x) _ 1 :=
    ((hasDerivAt_id' _).const_mul (-k)).exp.fun_div (hasDerivAt_id' _) (by positivity)
  have hder2 : HasDerivAt (fun x ↦ sinh (k * x) / x) _ 1 :=
    ((hasDerivAt_id' _).const_mul k).sinh.fun_div (hasDerivAt_id' _) (by positivity)
  rw [hder1.deriv, hder2.deriv]
  field_simp
  ring

end ZeroFieldAtTheEdgeOf
